import Mathlib

/-!
# Parallel critical field of a thin superconducting film: steps of the Ginzburg–Landau derivation

A superconducting film fills |x| ≤ d/2 between insulators and obeys Ginzburg–Landau theory just below its transition temperature, without surface energy or spin coupling. Its thickness d is much smaller than the coherence length xiS. In SI units, hb is ħ, qq the elementary charge (pairs carry −2·qq), ms the pair mass, aa the magnitude |α| of the quadratic Ginzburg–Landau coefficient, PhiS the flux quantum, lam the penetration depth and Bc the thermodynamic critical field. BparS (to leading order in d/xiS) and BperpS are the parallel and perpendicular fields at which the normal state becomes unstable; their formulas are taken as hypotheses. B is the applied parallel field, r = 2πBd²/PhiS its dimensionless form, and eta = B/BparS, where BparS also equals 2√6·Bc·lam/d. The order parameter amplitude f is taken uniform and measured relative to its zero-field value.
-/

open Real

namespace ParallelCriticalFieldOfAThin

/-- At the parallel field BparS = √3·PhiS/(π·xiS·d), the square of the dimensionless field 2π·BparS·d²/PhiS equals 12d²/xiS². -/
theorem dimensionless_field_sq_at_parallel_critical_field (hb qq ms aa d PhiS xiS BparS : ℝ) (hhb : 0 < hb) (hqq : 0 < qq) (hms : 0 < ms)
    (haa : 0 < aa) (hd : 0 < d) (ePhiS : PhiS = π * hb / qq)
    (exiS : xiS = hb / √(2 * ms * aa)) (eBparS : BparS = √3 * PhiS / (π * xiS * d)) :
    (2 * π * BparS * d ^ 2 / PhiS) ^ 2 = 12 * d ^ 2 / xiS ^ 2 := by
  subst eBparS exiS ePhiS
  field_simp
  rw [Real.sq_sqrt (by positivity)]
  ring

/-- The expression r²/12 − r⁴/7560, which is the lowest dimensionless eigenvalue of the linearised problem to fourth order in r, factors into the leading term r²/12 times the correction 1 − r²/630. -/
theorem fourth_order_eigenvalue_expression_factors (r : ℝ) (hr : 0 < r) :
    r ^ 2 / 12 - r ^ 4 / 7560 = r ^ 2 / 12 * (1 - r ^ 2 / 630) := by
  ring

/-- The vector potential A(x) = (B·lam/f)·sinh(f·x/lam)/cosh(f·d/(2·lam)) has derivative dA/dx equal to the applied field B at the face x = d/2. -/
theorem screened_field_at_face_eq_applied_field (d lam B f : ℝ) (hd : 0 < d) (hlam : 0 < lam) (hB : 0 < B) (hf : 0 < f) :
    deriv (fun x ↦ B * lam / f * sinh (f * x / lam) / cosh (f * d / (2 * lam))) (d / 2) = B := by
  have hder : HasDerivAt (fun x ↦ B * lam / f * sinh (f * x / lam) / cosh (f * d / (2 * lam))) _ (d / 2) :=
    ((((hasDerivAt_id' _).const_mul f).div_const lam).sinh.const_mul (B * lam / f)).div_const (cosh (f * d / (2 * lam)))
  rw [hder.deriv]
  field_simp

/-- Take the thickness-averaged free energy density in units of Bc²/μ₀ at B = eta·2√6·Bc·lam/d, with the screening factor 1 − tanh(w)/w replaced by w²/3 − 2w⁴/15, where w = f·d/(2·lam). This expression equals −(1 − eta²)·f² + (1 − eta²·d²/(5·lam²))·f⁴/2. -/
theorem truncated_free_energy_in_powers_of_amplitude (d lam f eta Bc : ℝ) (hd : 0 < d) (hlam : 0 < lam) (hf : 0 < f) (heta : 0 < eta)
    (hBc : 0 < Bc) :
    (-f ^ 2) + f ^ 4 / 2 + (eta * 2 * √6 * Bc * lam / d) ^ 2 / (2 * Bc ^ 2) * ((f * d / (2 * lam)) ^ 2 / 3 - 2 * (f * d / (2 * lam)) ^ 4 / 15) = (-(1 - eta ^ 2)) * f ^ 2 + (1 - eta ^ 2 * d ^ 2 / (5 * lam ^ 2)) * f ^ 4 / 2 := by
  field_simp
  rw [Real.sq_sqrt (by positivity)]
  ring

/-- With BparS = √3·PhiS/(π·xiS·d) and BperpS = PhiS/(2π·xiS²), the ratio of thickness to coherence length, d/xiS, equals 2√3·BperpS/BparS. -/
theorem thickness_over_coherence_length_from_critical_field_ratio (hb qq ms aa d PhiS xiS BparS BperpS : ℝ) (hhb : 0 < hb) (hqq : 0 < qq) (hms : 0 < ms)
    (haa : 0 < aa) (hd : 0 < d) (ePhiS : PhiS = π * hb / qq)
    (exiS : xiS = hb / √(2 * ms * aa)) (eBparS : BparS = √3 * PhiS / (π * xiS * d))
    (eBperpS : BperpS = PhiS / (2 * π * xiS ^ 2)) :
    2 * √3 * BperpS / BparS = d / xiS := by
  subst eBperpS eBparS exiS ePhiS
  field_simp

end ParallelCriticalFieldOfAThin
